import Mathlib

/-!
# Sensitivity of shell size and exchange parameter to the entropies of a model carbon atom

A model carbon atom has a closed core with a single state and one open shell of d one-particle states, spin included, with d the same for each charge state. The shell holds N electrons (N = 1 for C⁺, N = 2 for C). Its g_N states are equally populated, so the molar electronic entropy is s_N = R ln g_N, with R the gas constant. The counts are g₁ = d and g₂ = d(d + eta)/2, where eta is the exchange parameter (+1 for bosons, −1 for fermions); d and eta are treated as real parameters. The variable p stands for g₁ and q for g₂. Inversion gives d = (√(eta² + 8q) − eta)/2 at fixed eta, or eta = 2q/p − p from both counts. A count times a derivative with respect to that count is the first-order sensitivity to the corresponding s_N/R.
-/

open Real

namespace SensitivityOfShellSizeAndExchange

/-- For positive eta and positive two-electron count q, q times the derivative of the shell size (√(eta² + 8q) − eta)/2 with respect to q, at fixed eta, equals 2q/√(eta² + 8q). -/
theorem shell_size_sensitivity_to_two_electron_entropy (eta q : ℝ) (heta : 0 < eta) (hq : 0 < q) :
    q * deriv (fun q ↦ (√(eta ^ 2 + 8 * q) - eta) / 2) q = 2 * q / √(eta ^ 2 + 8 * q) := by
  have hder : HasDerivAt (fun q ↦ (√(eta ^ 2 + 8 * q) - eta) / 2) _ q :=
    (((((hasDerivAt_id' _).const_mul 8).const_add (eta ^ 2)).sqrt (by positivity)).sub_const eta).div_const 2
  rw [hder.deriv]
  ring

/-- For positive d and eta, with the one-electron count fixed at d, the two-electron count q times the derivative of the inferred exchange parameter 2q/d − d with respect to q equals d + eta at q = d(d + eta)/2. -/
theorem exchange_parameter_sensitivity_to_two_electron_entropy (d eta : ℝ) (hd : 0 < d) (heta : 0 < eta) :
    d * (d + eta) / 2 * deriv (fun q ↦ 2 * q / d - d) (d * (d + eta) / 2) = d + eta := by
  have hder : HasDerivAt (fun q ↦ 2 * q / d - d) _ (d * (d + eta) / 2) :=
    (((hasDerivAt_id' _).const_mul 2).div_const d).sub_const d
  rw [hder.deriv]
  field_simp

/-- For positive d and eta, with the two-electron count fixed at q = d(d + eta)/2, the one-electron count p times the derivative of the inferred exchange parameter 2q/p − p with respect to p equals −(2d + eta) at p = d. -/
theorem exchange_parameter_sensitivity_to_one_electron_entropy (d eta : ℝ) (hd : 0 < d) (heta : 0 < eta) :
    d * deriv (fun p ↦ 2 * (d * (d + eta) / 2) / p - p) d = -(2 * d + eta) := by
  have hder : HasDerivAt (fun p ↦ 2 * (d * (d + eta) / 2) / p - p) _ d :=
    ((hasDerivAt_const _ (2 * (d * (d + eta) / 2))).fun_div (hasDerivAt_id' _) (by positivity)).fun_sub (hasDerivAt_id' _)
  rw [hder.deriv]
  field_simp
  ring

/-- For positive d and eta, the sensitivities of the inferred exchange parameter to s₁/R and to s₂/R, taken at p = d and q = d(d + eta)/2, add up to −d. This sum is its first-order response per unit offset common to s₁/R and s₂/R. -/
theorem exchange_parameter_sensitivity_to_common_entropy_offset (d eta : ℝ) (hd : 0 < d) (heta : 0 < eta) :
    d * deriv (fun p ↦ 2 * (d * (d + eta) / 2) / p - p) d + d * (d + eta) / 2 * deriv (fun q ↦ 2 * q / d - d) (d * (d + eta) / 2) = -d := by
  have hder1 : HasDerivAt (fun p ↦ 2 * (d * (d + eta) / 2) / p - p) _ d :=
    ((hasDerivAt_const _ (2 * (d * (d + eta) / 2))).fun_div (hasDerivAt_id' _) (by positivity)).fun_sub (hasDerivAt_id' _)
  have hder2 : HasDerivAt (fun q ↦ 2 * q / d - d) _ (d * (d + eta) / 2) :=
    (((hasDerivAt_id' _).const_mul 2).div_const d).sub_const d
  rw [hder1.deriv, hder2.deriv]
  field_simp
  ring

end SensitivityOfShellSizeAndExchange
